import Mathlib

/-!
# Negative charging of an insulator by a monoenergetic electron flood

Ions and an electron flood (energy E0, cosine angular distribution) charge a planar insulator (thickness ds, relative permittivity ers) on a grounded substrate. A vacuum gap of width Ls separates it from a grounded plane z = 0. Space charge is neglected; charging is quasi-static. e0s is the vacuum permittivity, Vs the surface potential, Cs the capacitance per area, and Us = E0/e. Jp is the positive charging current density (ions plus escaping secondary electrons), Js the entering flood current density's magnitude. At surface potential V between −Us and 0, the landing flood current density is taken as Js(1 + V/Us). Vfs is the floating potential (for Jp < Js), Vi the initial potential, Vt the potential at time t. Vds is the floating potential with dl electrons re-emitted per landing electron and leakage conductance Gs per area (for Jp < (1 − dl)Js).
-/

open Real

namespace NegativeChargingOfAnInsulatorBy

/-- For the linear potentials Vs·z/Ls in the gap and Vs(Ls + ds − z)/ds in the insulator, the displacement field in the insulator minus that in the gap equals e0s(ers/ds + 1/Ls)·Vs. -/
theorem displacement_jump_eq_capacitance_mul_potential (z Ls ds ers e0s Vs : ℝ) (hz : 0 < z) (hLs : 0 < Ls) (hds : 0 < ds) (hers : 0 < ers)
    (he0s : 0 < e0s) :
    e0s * ers * (-deriv (fun z ↦ Vs * (Ls + ds - z) / ds) z) - e0s * (-deriv (fun z ↦ Vs * z / Ls) z) = e0s * (ers / ds + 1 / Ls) * Vs := by
  have hder1 : HasDerivAt (fun z ↦ Vs * (Ls + ds - z) / ds) _ z :=
    (((hasDerivAt_id' _).const_sub (Ls + ds)).const_mul Vs).div_const ds
  have hder2 : HasDerivAt (fun z ↦ Vs * z / Ls) _ z :=
    ((hasDerivAt_id' _).const_mul Vs).div_const Ls
  rw [hder1.deriv, hder2.deriv]
  ring

/-- At Vfs = −Us(1 − Jp/Js), the landing flood current density Js(1 + Vfs/Us) equals the positive charging current density Jp. -/
theorem floating_potential_balances_currents (Us Js Jp Vfs : ℝ) (hUs : 0 < Us) (hJs : 0 < Js) (hJp : 0 < Jp)
    (eVfs : Vfs = (-Us) * (1 - Jp / Js)) :
    Js * (1 + Vfs / Us) = Jp := by
  subst eVfs
  field_simp
  ring

/-- At fixed Us and Jp, the derivative of the floating potential −Us(1 − Jp/Js) with respect to the flood current density Js is −Us·Jp/Js². -/
theorem deriv_floating_potential_wrt_flood_current (Us Js Jp : ℝ) (hUs : 0 < Us) (hJs : 0 < Js) (hJp : 0 < Jp) :
    deriv (fun Js ↦ (-Us) * (1 - Jp / Js)) Js = (-Us) * Jp / Js ^ 2 := by
  have hder : HasDerivAt (fun Js ↦ (-Us) * (1 - Jp / Js)) _ Js :=
    (((hasDerivAt_const _ Jp).fun_div (hasDerivAt_id' _) (by positivity)).const_sub 1).const_mul (-Us)
  rw [hder.deriv]
  ring

/-- The potential Vt = Vfs + (Vi − Vfs)·exp(−t·Js/(Cs·Us)), with Vfs = −Us(1 − Jp/Js), satisfies the linear charging equation Cs·dVt/dt = Jp − Js(1 + Vt/Us) for t > 0. -/
theorem exponential_relaxation_solves_charging_equation (t Us Js Jp Cs Vi Vfs Vt : ℝ) (ht : 0 < t) (hUs : 0 < Us) (hJs : 0 < Js) (hJp : 0 < Jp)
    (hCs : 0 < Cs) (eVfs : Vfs = (-Us) * (1 - Jp / Js))
    (eVt : Vt = Vfs + (Vi - Vfs) * exp ((-t) * Js / (Cs * Us))) :
    Cs * deriv (fun t ↦ (-Us) * (1 - Jp / Js) + (Vi - (-Us) * (1 - Jp / Js)) * exp ((-t) * Js / (Cs * Us))) t = Jp - Js * (1 + Vt / Us) := by
  subst eVt eVfs
  have hder : HasDerivAt (fun t ↦ (-Us) * (1 - Jp / Js) + (Vi - (-Us) * (1 - Jp / Js)) * exp ((-t) * Js / (Cs * Us))) _ t :=
    ((((hasDerivAt_id' _).fun_neg.mul_const Js).div_const (Cs * Us)).exp.const_mul (Vi - (-Us) * (1 - Jp / Js))).const_add ((-Us) * (1 - Jp / Js))
  rw [hder.deriv]
  field_simp
  ring

/-- At t = 0, the exponential relaxation from Vi toward −Us(1 − Jp/Js) takes the value Vi. -/
theorem exponential_relaxation_starts_at_initial_potential (Us Js Jp Cs Vi : ℝ) (hUs : 0 < Us) (hJs : 0 < Js) (hJp : 0 < Jp) (hCs : 0 < Cs) :
    (-Us) * (1 - Jp / Js) + (Vi - (-Us) * (1 - Jp / Js)) * exp ((-0) * Js / (Cs * Us)) = Vi := by
  norm_num

/-- With a constant re-emission yield and ohmic leakage, the potential Vds = −Us((1 − dl)Js − Jp)/((1 − dl)Js + Gs·Us) satisfies the current balance (1 − dl)Js(1 + Vds/Us) + Gs·Vds = Jp, provided its denominator is nonzero. -/
theorem floating_potential_with_reemission_and_leakage_balances_currents (Us Js Jp Gs dl Vds : ℝ) (hUs : 0 < Us) (hJs : 0 < Js) (hJp : 0 < Jp) (hGs : 0 < Gs)
    (hdl : 0 < dl) (hne : (1 - dl) * Js + Gs * Us ≠ 0)
    (eVds : Vds = (-Us) * ((1 - dl) * Js - Jp) / ((1 - dl) * Js + Gs * Us)) :
    (1 - dl) * Js * (1 + Vds / Us) + Gs * Vds = Jp := by
  subst eVds
  grind

/-- When the re-emission yield and the leakage conductance are both zero, the formula for the floating potential with re-emission and leakage reduces to Vfs = −Us(1 − Jp/Js). -/
theorem floating_potential_reduces_without_reemission_or_leakage (Us Js Jp Vfs : ℝ) (hUs : 0 < Us) (hJs : 0 < Js) (hJp : 0 < Jp)
    (hne : (1 - 0) * Js + 0 * Us ≠ 0) (eVfs : Vfs = (-Us) * (1 - Jp / Js)) :
    (-Us) * ((1 - 0) * Js - Jp) / ((1 - 0) * Js + 0 * Us) = Vfs := by
  subst eVfs
  field_simp
  ring

end NegativeChargingOfAnInsulatorBy
